import Mathlib

/-!
# Formation energies of triangular holes in a boron nitride monolayer

A hexagonal boron nitride monolayer at zero temperature exchanges atoms with reservoirs. Mu is the energy per BN pair of the perfect sheet. In equilibrium the chemical potentials sum to Mu, so they are written Mu/2 − Dm for boron and Mu/2 + Dm for nitrogen.

A triangular hole has bare zigzag sides with x terminal atoms each; x is treated as a positive real number. An N-terminated hole lacks x(x + 1)/2 boron and x(x − 1)/2 nitrogen atoms; for a B-terminated hole these counts are interchanged. Wm is the total energy of the sheet with the hole in question minus that of the perfect sheet. OmN and OmB are the formation energies of the N-terminated and B-terminated holes. Each theorem takes as a premise that the formation energy is Wm plus the chemical potentials of all removed atoms, with these counts.
-/

open Real

namespace FormationEnergiesOfTriangularHolesIn

/-- For an N-terminated triangular hole, made by removing x(x + 1)/2 boron and x(x − 1)/2 nitrogen atoms, the formation energy simplifies to Wm + x²·Mu/2 − x·Dm. -/
theorem n_terminated_hole_formation_energy (x Dm Mu Wm OmN : ℝ) (hx : 0 < x)
    (eOmN : OmN = Wm + x * (x + 1) / 2 * (Mu / 2 - Dm) + x * (x - 1) / 2 * (Mu / 2 + Dm)) :
    OmN = Wm + x ^ 2 * Mu / 2 - x * Dm := by
  subst eOmN
  ring

/-- For a B-terminated triangular hole, made by removing x(x − 1)/2 boron and x(x + 1)/2 nitrogen atoms, the formation energy simplifies to Wm + x²·Mu/2 + x·Dm. -/
theorem b_terminated_hole_formation_energy (x Dm Mu Wm OmB : ℝ) (hx : 0 < x)
    (eOmB : OmB = Wm + x * (x - 1) / 2 * (Mu / 2 - Dm) + x * (x + 1) / 2 * (Mu / 2 + Dm)) :
    OmB = Wm + x ^ 2 * Mu / 2 + x * Dm := by
  subst eOmB
  ring

end FormationEnergiesOfTriangularHolesIn
